import Mathlib

/-!
# Bifluoride and the fluoride-to-HF ratio in buffered HF

Buffered HF is a mixture of HF and NH₄F in water, in which part of the HF binds fluoride as bifluoride: HF + F⁻ ⇌ HF₂⁻. The solution is ideal, NH₄F dissociates fully, NH₄⁺ keeps its proton, and H⁺ and OH⁻ are neglected in the balances. All concentrations are numerical values in mol/L.

Per litre of finished bath, a is the HF added and s the NH₄F added. The equilibrium constant is k2 = [HF₂⁻]/([HF][F⁻]). For a bifluoride concentration x, the free concentrations are [HF] = a − x and [F⁻] = s − x, so that equilibrium requires x² − Sg·x + a·s = 0 with Sg = a + s + 1/k2. Dg is the discriminant of this quadratic, and bg = (Sg − √Dg)/2 is its smaller root, the bifluoride concentration of the bath. rg is the ratio [F⁻]/[HF] at equilibrium, written in terms of a, s, k2 and √Dg.
-/

open Real

namespace BifluorideAndTheFluorideToHf

/-- The discriminant of the quadratic for the bifluoride concentration equals (a − s)² + 2(a + s)/k2 + 1/k2². -/
theorem bifluoride_quadratic_discriminant (a s k2 Sg Dg : ℝ) (ha : 0 < a) (hs : 0 < s) (hk2 : 0 < k2) (eSg : Sg = a + s + 1 / k2)
    (eDg : Dg = Sg ^ 2 - 4 * a * s) :
    Dg = (a - s) ^ 2 + 2 * (a + s) / k2 + 1 / k2 ^ 2 := by
  subst eDg eSg
  ring

/-- At the bifluoride concentration bg, the ratio of free fluoride to free HF equals (√Dg + s − a − 1/k2)/(√Dg + a − s − 1/k2). -/
theorem free_fluoride_to_hf_ratio_closed_form (a s k2 Sg Dg bg rg : ℝ) (ha : 0 < a) (hs : 0 < s) (hk2 : 0 < k2)
    (hne : √Dg + a - s - 1 / k2 ≠ 0) (hne1 : a - bg ≠ 0) (eSg : Sg = a + s + 1 / k2)
    (eDg : Dg = Sg ^ 2 - 4 * a * s) (ebg : bg = (Sg - √Dg) / 2)
    (erg : rg = (√Dg + s - a - 1 / k2) / (√Dg + a - s - 1 / k2)) :
    (s - bg) / (a - bg) = rg := by
  subst erg ebg eDg eSg
  field_simp
  ring

/-- The derivative of the ratio of free fluoride to free HF with respect to the bifluoride concentration x, at fixed a and s, is (s − a)/(a − x)². -/
theorem deriv_fluoride_to_hf_ratio_wrt_bifluoride (a s x : ℝ) (ha : 0 < a) (hs : 0 < s) (hx : 0 < x) (hne : a - x ≠ 0)
    (hne1 : (a - x) ^ 2 ≠ 0) :
    deriv (fun x ↦ (s - x) / (a - x)) x = (s - a) / (a - x) ^ 2 := by
  have hder : HasDerivAt (fun x ↦ (s - x) / (a - x)) _ x :=
    ((hasDerivAt_id' _).const_sub s).fun_div ((hasDerivAt_id' _).const_sub a) hne
  rw [hder.deriv]
  ring

end BifluorideAndTheFluorideToHf
